import Mathlib

/-!
# Substrate loss conductance of a metal disc on oxide at the worst-case resistance

A conducting disc lies on a lossless oxide over a uniform resistive substrate; the fields are electroquasistatic. w is the angular frequency, Cx the oxide capacitance, Cb the substrate capacitance and R the substrate resistance, the last two defined for an equipotential substrate surface under the disc. With such a surface, Cx is in series with the parallel pair R and Cb, and the loss conductance is G₀ = w²Cx²R/(1 + w²R²(Cx + Cb)²). Letting the surface potential vary gives, as a first correction, G₁ = m1·w²Cx²R/(1 + w²R²(lam·Cx + Cb)²). Here m1 is the area average of the surface potential produced by a uniform current density, in units of the equipotential value at equal total current; lam is that profile's mean square divided by m1. The theorems take both formulas as given and evaluate each at its worst-case resistance.
-/

open Real

namespace SubstrateLossConductanceOfAMetal

/-- For positive w, Cx and Cb, the conductance G₀ of the equipotential circuit at the substrate resistance R = 1/(w(Cx + Cb)) equals w·Cx²/(2(Cx + Cb)). -/
theorem circuit_conductance_at_worst_case_resistance (w Cx Cb : ℝ) (hw : 0 < w) (hCx : 0 < Cx) (hCb : 0 < Cb) :
    w ^ 2 * Cx ^ 2 * (1 / (w * (Cx + Cb))) / (1 + w ^ 2 * (1 / (w * (Cx + Cb))) ^ 2 * (Cx + Cb) ^ 2) = w * Cx ^ 2 / (2 * (Cx + Cb)) := by
  field_simp
  ring

/-- For positive w, Cx, Cb, lam and m1, the corrected conductance G₁ at the substrate resistance R = 1/(w(lam·Cx + Cb)) equals m1·w·Cx²/(2(lam·Cx + Cb)). -/
theorem corrected_conductance_at_worst_case_resistance (w Cx Cb lam m1 : ℝ) (hw : 0 < w) (hCx : 0 < Cx) (hCb : 0 < Cb) (hlam : 0 < lam)
    (hm1 : 0 < m1) :
    m1 * w ^ 2 * Cx ^ 2 * (1 / (w * (lam * Cx + Cb))) / (1 + w ^ 2 * (1 / (w * (lam * Cx + Cb))) ^ 2 * (lam * Cx + Cb) ^ 2) = m1 * w * Cx ^ 2 / (2 * (lam * Cx + Cb)) := by
  field_simp
  ring

end SubstrateLossConductanceOfAMetal
